import Mathlib

/-!
# Minimum clamp on-time set by residual charge: slopes and sensitivities

A source capacitor C1, precharged to voltage P, discharges through resistance RR into a supply rail of capacitance C2; t is time. A clamp holds the rail at voltage w, then turns off and carries no current; nothing else feeds or drains the rail. All elements are constant, and w lies below both P and the rail limit M. After turn-off, the capacitors share the residual charge. Keeping the rail below M requires a clamp on-time of at least RR·C1·max(0, θ), where θ = ln((P−w)/((1+a)(M−w))) = ln(u/(1+a)), with a = C2/C1 and u = (P−w)/(M−w). This formula is taken as given. The charge-sharing term of θ is ln(C1/(C1+C2)). For u > 1, θ vanishes at C2 = (u−1)·C1; q is the fractional shortfall of C2 from this threshold, so a = (u−1)(1−q).
-/

open Real

namespace MinimumClampOnTimeSetBy

/-- For the source voltage w + (P−w)·exp(−t/(RR·C1)) during clamping, the time constant RR·C1 times its time derivative equals minus its excess over the clamp voltage w. -/
theorem source_voltage_decay_rate_while_clamped (RR C1 t P w : ℝ) (hRR : 0 < RR) (hC1 : 0 < C1) (ht : 0 < t) (hP : 0 < P) (hw : 0 < w) :
    RR * C1 * deriv (fun t ↦ w + (P - w) * exp ((-t) / (RR * C1))) t = (-(P - w)) * exp ((-t) / (RR * C1)) := by
  have hder : HasDerivAt (fun t ↦ w + (P - w) * exp ((-t) / (RR * C1))) _ t :=
    (((hasDerivAt_id' _).fun_neg.div_const (RR * C1)).exp.const_mul (P - w)).const_add w
  rw [hder.deriv]
  field_simp

/-- At fixed u, the derivative of θ = ln(u/(1+a)) with respect to the capacitance ratio a is −1 at a = 0. -/
theorem theta_slope_in_capacitance_ratio_at_zero (u : ℝ) (hu : 0 < u) :
    deriv (fun a ↦ log (u / (1 + a))) 0 = -1 := by
  have hder : HasDerivAt (fun a ↦ log (u / (1 + a))) _ 0 :=
    ((hasDerivAt_const _ u).fun_div ((hasDerivAt_id' _).const_add 1) (by positivity)).log (by positivity)
  rw [hder.deriv]
  field_simp
  ring

/-- With a = (u−1)(1−q) and u fixed, the derivative of θ with respect to the fractional shortfall q is 1 − 1/u at the threshold q = 0. -/
theorem theta_slope_at_rail_capacitance_threshold (u : ℝ) (hu : 0 < u) (hne : 1 + (u - 1) * (1 - 0) ≠ 0) :
    deriv (fun q ↦ log (u / (1 + (u - 1) * (1 - q)))) 0 = 1 - 1 / u := by
  have hder : HasDerivAt (fun q ↦ log (u / (1 + (u - 1) * (1 - q)))) _ 0 :=
    ((hasDerivAt_const _ u).fun_div ((((hasDerivAt_id' _).const_sub 1).const_mul (u - 1)).const_add 1) (by positivity)).log (by positivity)
  rw [hder.deriv]
  field_simp
  ring

/-- The derivative of ln(P−w), the term of θ that contains the source voltage, with respect to the clamp voltage w is −1/P at w = 0. -/
theorem log_source_excess_slope_at_zero_clamp_voltage (P : ℝ) (hP : 0 < P) :
    deriv (fun w ↦ log (P - w)) 0 = (-1) / P := by
  have hder : HasDerivAt (fun w ↦ log (P - w)) _ 0 :=
    ((hasDerivAt_id' _).const_sub P).log (by positivity)
  rw [hder.deriv]
  ring

/-- The derivative of θ with respect to the clamp voltage w is 1/M − 1/P at w = 0. -/
theorem theta_slope_at_zero_clamp_voltage (a P M : ℝ) (ha : 0 < a) (hP : 0 < P) (hM : 0 < M) (hne : (1 + a) * (M - 0) ≠ 0) :
    deriv (fun w ↦ log ((P - w) / ((1 + a) * (M - w)))) 0 = 1 / M - 1 / P := by
  have hder : HasDerivAt (fun w ↦ log ((P - w) / ((1 + a) * (M - w)))) _ 0 :=
    (((hasDerivAt_id' _).const_sub P).fun_div (((hasDerivAt_id' _).const_sub M).const_mul (1 + a)) (by positivity)).log (by positivity)
  rw [hder.deriv]
  grind

/-- The source capacitance C1 times the derivative of the charge-sharing term ln(C1/(C1+C2)) with respect to C1 equals C2/(C1+C2). -/
theorem charge_sharing_term_sensitivity_to_source_capacitance (C1 C2 : ℝ) (hC1 : 0 < C1) (hC2 : 0 < C2) :
    C1 * deriv (fun C1 ↦ log (C1 / (C1 + C2))) C1 = C2 / (C1 + C2) := by
  have hder : HasDerivAt (fun C1 ↦ log (C1 / (C1 + C2))) _ C1 :=
    ((hasDerivAt_id' _).fun_div ((hasDerivAt_id' _).add_const C2) (by positivity)).log (by positivity)
  rw [hder.deriv]
  field_simp
  ring

/-- The rail capacitance C2 times the derivative of the charge-sharing term ln(C1/(C1+C2)) with respect to C2 equals −C2/(C1+C2). -/
theorem charge_sharing_term_sensitivity_to_rail_capacitance (C1 C2 : ℝ) (hC1 : 0 < C1) (hC2 : 0 < C2) :
    C2 * deriv (fun C2 ↦ log (C1 / (C1 + C2))) C2 = (-C2) / (C1 + C2) := by
  have hder : HasDerivAt (fun C2 ↦ log (C1 / (C1 + C2))) _ C2 :=
    ((hasDerivAt_const _ C1).fun_div ((hasDerivAt_id' _).const_add C1) (by positivity)).log (by positivity)
  rw [hder.deriv]
  field_simp
  ring

/-- The initial source voltage P times the derivative of θ with respect to P equals P/(P−w). -/
theorem theta_sensitivity_to_source_voltage (a P M w : ℝ) (ha : 0 < a) (hP : 0 < P) (hM : 0 < M) (hw : 0 < w)
    (hne : (1 + a) * (M - w) ≠ 0) (hne1 : P - w ≠ 0) :
    P * deriv (fun P ↦ log ((P - w) / ((1 + a) * (M - w)))) P = P / (P - w) := by
  have hder : HasDerivAt (fun P ↦ log ((P - w) / ((1 + a) * (M - w)))) _ P :=
    (((hasDerivAt_id' _).sub_const w).div_const ((1 + a) * (M - w))).log (by positivity)
  rw [hder.deriv]
  grind

/-- The clamp voltage w times the derivative of θ with respect to w equals w·(1/(M−w) − 1/(P−w)). -/
theorem theta_sensitivity_to_clamp_voltage (a P M w : ℝ) (ha : 0 < a) (hP : 0 < P) (hM : 0 < M) (hw : 0 < w)
    (hne : (1 + a) * (M - w) ≠ 0) (hne1 : M - w ≠ 0) (hne2 : P - w ≠ 0) :
    w * deriv (fun w ↦ log ((P - w) / ((1 + a) * (M - w)))) w = w * (1 / (M - w) - 1 / (P - w)) := by
  have hder : HasDerivAt (fun w ↦ log ((P - w) / ((1 + a) * (M - w)))) _ w :=
    (((hasDerivAt_id' _).const_sub P).fun_div (((hasDerivAt_id' _).const_sub M).const_mul (1 + a)) hne).log (by positivity)
  rw [hder.deriv]
  field_simp
  ring

end MinimumClampOnTimeSetBy
